import Mathlib

/-!
# The Riemann function of plane gas flow and interacting rarefaction waves

An ideal gas with heat-capacity ratio γ flows isentropically in one dimension. Its Riemann invariants r, s (taken positive) give the velocity v=r−s and sound speed cs=gm·sig/2, where gm=γ−1 and sig=r+s. Time t obeys the Euler–Poisson–Darboux equation t_rs+a(t_r+t_s)=0, with a=n/sig and n=(γ+1)/(2(γ−1)).

The Riemann function for the reference point (r0,s0), taken as given, is (sig/sig0)ⁿPₙ₋₁(xi), with P the Legendre function, sig0=r0+s0, z=−(r−r0)(s−s0)/(sig·sig0) and xi=1−2z. In its contour-integral representation, the separation constant lam (here real and positive) is mapped to tau=1+2(s−s0)(lam−r0)/(sig0·(lam+s)).

A nitrogen slab (γ=1.4, n=3), initially at rest with sound speed c₁ and invariants r₁=s₁=5c₁/2, expands into vacuum. Its two rarefaction waves meet at time t₁. Where they overlap, t/t₁=(c₁/cs)³(1−6z+6z²), with z=−(r₁−r)(s₁−s)/(25·cs·c₁). On the midplane, y=cs/c₁ and r=s=5y/2 in units where c₁=1.
-/

open Real

namespace TheRiemannFunctionOfPlaneGas

/-- The derivative of the characteristic speed v + cs with respect to r, divided by 2cs, equals (γ+1)/(2(γ−1)·sig), the coefficient a of the Euler–Poisson–Darboux equation. -/
theorem coefficient_from_forward_characteristic_speed (r s gm sig cs : ℝ) (hr : 0 < r) (hs : 0 < s) (hgm : 0 < gm) (esig : sig = r + s)
    (ecs : cs = gm * sig / 2) :
    deriv (fun r ↦ r - s + gm * (r + s) / 2) r / (2 * cs) = (gm + 2) / (2 * gm * sig) := by
  subst ecs esig
  have hder : HasDerivAt (fun r ↦ r - s + gm * (r + s) / 2) _ r :=
    ((hasDerivAt_id' _).sub_const s).fun_add ((((hasDerivAt_id' _).add_const s).const_mul gm).div_const 2)
  rw [hder.deriv]
  field_simp
  ring

/-- Minus the derivative of the characteristic speed v − cs with respect to s, divided by 2cs, equals the same coefficient a = (γ+1)/(2(γ−1)·sig). -/
theorem coefficient_from_backward_characteristic_speed (r s gm sig cs : ℝ) (hr : 0 < r) (hs : 0 < s) (hgm : 0 < gm) (esig : sig = r + s)
    (ecs : cs = gm * sig / 2) :
    (-deriv (fun s ↦ r - s - gm * (r + s) / 2) s) / (2 * cs) = (gm + 2) / (2 * gm * sig) := by
  subst ecs esig
  have hder : HasDerivAt (fun s ↦ r - s - gm * (r + s) / 2) _ s :=
    ((hasDerivAt_id' _).const_sub r).fun_sub ((((hasDerivAt_id' _).const_add r).const_mul gm).div_const 2)
  rw [hder.deriv]
  field_simp
  ring

/-- The quantity 1 − z factorizes as (r+s0)(r0+s)/(sig·sig0). -/
theorem one_sub_z_factorization (r s r0 s0 sig sig0 z : ℝ) (hr : 0 < r) (hs : 0 < s) (hr0 : 0 < r0) (hs0 : 0 < s0)
    (esig : sig = r + s) (esig0 : sig0 = r0 + s0)
    (ez : z = (-(r - r0)) * (s - s0) / (sig * sig0)) :
    1 - z = (r + s0) * (r0 + s) / (sig * sig0) := by
  subst ez esig0 esig
  field_simp
  ring

/-- The derivative of z with respect to r at fixed s is −(s−s0)(r0+s)/(sig0·sig²). -/
theorem derivative_of_z_in_r (r s r0 s0 sig sig0 : ℝ) (hr : 0 < r) (hs : 0 < s) (hr0 : 0 < r0) (hs0 : 0 < s0)
    (esig : sig = r + s) (esig0 : sig0 = r0 + s0) :
    deriv (fun r ↦ (-(r - r0)) * (s - s0) / ((r + s) * (r0 + s0))) r = (-(s - s0)) * (r0 + s) / (sig0 * sig ^ 2) := by
  subst esig0 esig
  have hder : HasDerivAt (fun r ↦ (-(r - r0)) * (s - s0) / ((r + s) * (r0 + s0))) _ r :=
    (((hasDerivAt_id' _).sub_const r0).fun_neg.mul_const (s - s0)).fun_div (((hasDerivAt_id' _).add_const s).mul_const (r0 + s0)) (by positivity)
  rw [hder.deriv]
  field_simp
  ring

/-- The derivative of z with respect to s at fixed r is −(r−r0)(r+s0)/(sig0·sig²). -/
theorem derivative_of_z_in_s (r s r0 s0 sig sig0 : ℝ) (hr : 0 < r) (hs : 0 < s) (hr0 : 0 < r0) (hs0 : 0 < s0)
    (esig : sig = r + s) (esig0 : sig0 = r0 + s0) :
    deriv (fun s ↦ (-(r - r0)) * (s - s0) / ((r + s) * (r0 + s0))) s = (-(r - r0)) * (r + s0) / (sig0 * sig ^ 2) := by
  subst esig0 esig
  have hder : HasDerivAt (fun s ↦ (-(r - r0)) * (s - s0) / ((r + s) * (r0 + s0))) _ s :=
    (((hasDerivAt_id' _).sub_const s0).const_mul (-(r - r0))).fun_div (((hasDerivAt_id' _).const_add r).mul_const (r0 + s0)) (by positivity)
  rw [hder.deriv]
  field_simp
  ring

/-- The product of the partial derivatives of z with respect to r and s equals −z(1−z)/sig². -/
theorem product_of_partial_derivatives_of_z (r s r0 s0 sig sig0 z : ℝ) (hr : 0 < r) (hs : 0 < s) (hr0 : 0 < r0) (hs0 : 0 < s0)
    (esig : sig = r + s) (esig0 : sig0 = r0 + s0)
    (ez : z = (-(r - r0)) * (s - s0) / (sig * sig0)) :
    deriv (fun r ↦ (-(r - r0)) * (s - s0) / ((r + s) * (r0 + s0))) r * deriv (fun s ↦ (-(r - r0)) * (s - s0) / ((r + s) * (r0 + s0))) s = (-z) * (1 - z) / sig ^ 2 := by
  subst ez esig0 esig
  have hder1 : HasDerivAt (fun r ↦ (-(r - r0)) * (s - s0) / ((r + s) * (r0 + s0))) _ r :=
    (((hasDerivAt_id' _).sub_const r0).fun_neg.mul_const (s - s0)).fun_div (((hasDerivAt_id' _).add_const s).mul_const (r0 + s0)) (by positivity)
  have hder2 : HasDerivAt (fun s ↦ (-(r - r0)) * (s - s0) / ((r + s) * (r0 + s0))) _ s :=
    (((hasDerivAt_id' _).sub_const s0).const_mul (-(r - r0))).fun_div (((hasDerivAt_id' _).const_add r).mul_const (r0 + s0)) (by positivity)
  rw [hder1.deriv, hder2.deriv]
  field_simp
  ring

/-- The fractional linear map from lam to tau sends the point lam = r to xi = 1 − 2z. -/
theorem tau_at_lam_eq_r_is_xi (r s r0 s0 sig sig0 z xi : ℝ) (hr : 0 < r) (hs : 0 < s) (hr0 : 0 < r0) (hs0 : 0 < s0)
    (esig : sig = r + s) (esig0 : sig0 = r0 + s0)
    (ez : z = (-(r - r0)) * (s - s0) / (sig * sig0)) (exi : xi = 1 - 2 * z) :
    1 + 2 * (s - s0) * (r - r0) / ((r0 + s0) * (r + s)) = xi := by
  subst exi ez esig0 esig
  ring

/-- The quantity tau + 1 factorizes as 2(r0+s)(lam+s0)/(sig0·(lam+s)). -/
theorem tau_add_one_factorization (s r0 s0 lam sig0 tau : ℝ) (hs : 0 < s) (hr0 : 0 < r0) (hs0 : 0 < s0) (hlam : 0 < lam)
    (esig0 : sig0 = r0 + s0)
    (etau : tau = 1 + 2 * (s - s0) * (lam - r0) / (sig0 * (lam + s))) :
    tau + 1 = 2 * (r0 + s) * (lam + s0) / (sig0 * (lam + s)) := by
  subst etau esig0
  field_simp
  ring

/-- The difference tau − xi factorizes as 2(s−s0)(r0+s)(lam−r)/(sig0·sig·(lam+s)). -/
theorem tau_sub_xi_factorization (r s r0 s0 lam sig sig0 tau z xi : ℝ) (hr : 0 < r) (hs : 0 < s) (hr0 : 0 < r0)
    (hs0 : 0 < s0) (hlam : 0 < lam) (esig : sig = r + s) (esig0 : sig0 = r0 + s0)
    (etau : tau = 1 + 2 * (s - s0) * (lam - r0) / (sig0 * (lam + s)))
    (ez : z = (-(r - r0)) * (s - s0) / (sig * sig0)) (exi : xi = 1 - 2 * z) :
    tau - xi = 2 * (s - s0) * (r0 + s) * (lam - r) / (sig0 * sig * (lam + s)) := by
  subst exi ez etau esig0 esig
  field_simp
  ring

/-- On the midplane of the nitrogen slab, where r = s = 5y/2 in units of c₁, the variable z reduces to −(1−y)²/(4y). -/
theorem nitrogen_midplane_z (y : ℝ) (hy : 0 < y) :
    (-(5 / 2 - 5 * y / 2)) * (5 / 2 - 5 * y / 2) / (25 * ((5 * y / 2 + 5 * y / 2) / 5)) = (-(1 - y) ^ 2) / (4 * y) := by
  ring

/-- On the midplane of the nitrogen slab, the expression (c₁/cs)³(1−6z+6z²) for t/t₁ reduces to (3+2y²+3y⁴)/(8y⁵). -/
theorem nitrogen_midplane_time_ratio (y : ℝ) (hy : 0 < y) :
    (1 - 6 * ((-(5 / 2 - 5 * y / 2)) * (5 / 2 - 5 * y / 2) / (25 * ((5 * y / 2 + 5 * y / 2) / 5))) + 6 * ((-(5 / 2 - 5 * y / 2)) * (5 / 2 - 5 * y / 2) / (25 * ((5 * y / 2 + 5 * y / 2) / 5))) ^ 2) / ((5 * y / 2 + 5 * y / 2) / 5) ^ 3 = (3 + 2 * y ^ 2 + 3 * y ^ 4) / (8 * y ^ 5) := by
  field_simp
  ring

end TheRiemannFunctionOfPlaneGas
